import Mathlib

/-!
# Boundary between two III–V surface reconstructions under hydride and hydrogen

Two reconstructions A and B of a III–V surface are in equilibrium with their crystal and an ideal gas of group V hydride and H₂. Free energies of crystal and surfaces depend only on temperature T; domain edges are neglected. The phases coexist when Q = exp(ΔG°/kT), where Q is the product of relative pressures (partial over standard pressure), each raised to the number of molecules consumed in A → B.

For the temperature dependence, w = 1/T, and the standard reaction Gibbs energy is taken as ΔG° = ca − cb·T − cc·T·ln T with positive constants ca, cb, cc.

For InP(001), with A the hydrogen-covered (2×2) and B the mixed-dimer (2×4) reconstruction, the reaction is A + InP + 10 H₂ ⇌ B + 8 PH₃. Here x and y are the relative pressures of PH₃ and H₂, and s is a factor multiplying both.
-/

open Real

namespace BoundaryBetweenTwoIiiVSurface

/-- For ΔG° = ca − cb·T − cc·T·ln T, the derivative of ΔG°/T with respect to w = 1/T is ca + cc·T, the reaction enthalpy belonging to this form of ΔG°. -/
theorem deriv_gibbs_over_temperature_wrt_inverse_temperature (w ca cb cc : ℝ) (hw : 0 < w) (hca : 0 < ca) (hcb : 0 < cb) (hcc : 0 < cc) :
    deriv (fun w ↦ (ca - cb / w - cc / w * log (1 / w)) * w) w = ca + cc / w := by
  have hder : HasDerivAt (fun w ↦ (ca - cb / w - cc / w * log (1 / w)) * w) _ w :=
    ((((hasDerivAt_const _ cb).fun_div (hasDerivAt_id' _) (by positivity)).const_sub ca).fun_sub (((hasDerivAt_const _ cc).fun_div (hasDerivAt_id' _) (by positivity)).fun_mul (((hasDerivAt_const _ 1).fun_div (hasDerivAt_id' _) (by positivity)).log (by positivity)))).fun_mul (hasDerivAt_id' _)
  rw [hder.deriv]
  field_simp
  ring

/-- Multiplying the phosphine and hydrogen pressures by the same positive factor s multiplies the pressure product Q = x⁻⁸·y¹⁰ of the InP(001) reaction by s². -/
theorem inp_pressure_product_scales_with_total_pressure_squared (x y s : ℝ) (hx : 0 < x) (hy : 0 < y) (hs : 0 < s) :
    1 / (s * x) ^ 8 * (s * y) ^ 10 / (1 / x ^ 8 * y ^ 10) = s ^ 2 := by
  field_simp

end BoundaryBetweenTwoIiiVSurface
